import Mathlib

/-!
# Electrochemical potentials of a double quantum dot

Two dots in series hold N1 and N2 excess electrons; q is the elementary charge. Dot 1 couples to a grounded lead through capacitance CL and to a gate at voltage Va through Cga; dot 2 likewise has CR, Vb and Cgb. The mutual capacitance is Cm. All these are taken as positive reals. Gate cross-capacitances are absent, and energies are purely electrostatic.

The total capacitances are C1 = CL + Cga + Cm and C2 = CR + Cgb + Cm, with D = C1·C2 − Cm². The charging energies are Ea = q²·C2/D (dot 1), Eb = q²·C1/D (dot 2) and Em = q²·Cm/D (mutual). The expression for the configuration energy U is a premise; mu1 and mu2 are the dots' electrochemical potentials. In comparing configurations at a triple point, p counts electrons added to dot 1 and k electrons removed from dot 2.
-/

open Real

namespace ElectrochemicalPotentialsOfADoubleQuantum

/-- The energy needed to add the N1-th electron to dot 1, mu1 = U(N1, N2) − U(N1 − 1, N2), equals (N1 − 1/2)·Ea + N2·Em − (Ea·Cga·Va + Em·Cgb·Vb)/q. -/
theorem electrochemical_potential_dot1 (CL CR Cga Cgb Cm Va Vb N1 N2 q C2 C1 D Ea Em Eb U mu1 : ℝ) (hCL : 0 < CL) (hCR : 0 < CR)
    (hCga : 0 < Cga) (hCgb : 0 < Cgb) (hCm : 0 < Cm) (hVa : 0 < Va) (hVb : 0 < Vb)
    (hN1 : 0 < N1) (hN2 : 0 < N2) (hq : 0 < q) (hne : D ≠ 0)
    (hne1 : (CL + Cga + Cm) * (CR + Cgb + Cm) - Cm ^ 2 ≠ 0) (eC2 : C2 = CR + Cgb + Cm)
    (eC1 : C1 = CL + Cga + Cm) (eD : D = C1 * C2 - Cm ^ 2) (eEa : Ea = q ^ 2 * C2 / D)
    (eEm : Em = q ^ 2 * Cm / D) (eEb : Eb = q ^ 2 * C1 / D)
    (eU : U = N1 ^ 2 * Ea / 2 + N2 ^ 2 * Eb / 2 + N1 * N2 * Em - N1 * (Ea * Cga * Va + Em * Cgb * Vb) / q - N2 * (Em * Cga * Va + Eb * Cgb * Vb) / q)
    (emu1 : mu1 = U - ((N1 - 1) ^ 2 * (q ^ 2 * (CR + Cgb + Cm) / ((CL + Cga + Cm) * (CR + Cgb + Cm) - Cm ^ 2)) / 2 + N2 ^ 2 * (q ^ 2 * (CL + Cga + Cm) / ((CL + Cga + Cm) * (CR + Cgb + Cm) - Cm ^ 2)) / 2 + (N1 - 1) * N2 * (q ^ 2 * Cm / ((CL + Cga + Cm) * (CR + Cgb + Cm) - Cm ^ 2)) - (N1 - 1) * (q ^ 2 * (CR + Cgb + Cm) / ((CL + Cga + Cm) * (CR + Cgb + Cm) - Cm ^ 2) * Cga * Va + q ^ 2 * Cm / ((CL + Cga + Cm) * (CR + Cgb + Cm) - Cm ^ 2) * Cgb * Vb) / q - N2 * (q ^ 2 * Cm / ((CL + Cga + Cm) * (CR + Cgb + Cm) - Cm ^ 2) * Cga * Va + q ^ 2 * (CL + Cga + Cm) / ((CL + Cga + Cm) * (CR + Cgb + Cm) - Cm ^ 2) * Cgb * Vb) / q)) :
    mu1 = (N1 - 1 / 2) * Ea + N2 * Em - (Ea * Cga * Va + Em * Cgb * Vb) / q := by
  subst emu1 eU eEb eEm eEa eD eC1 eC2
  ring

/-- The energy needed to add the N2-th electron to dot 2, mu2 = U(N1, N2) − U(N1, N2 − 1), equals (N2 − 1/2)·Eb + N1·Em − (Em·Cga·Va + Eb·Cgb·Vb)/q. -/
theorem electrochemical_potential_dot2 (CL CR Cga Cgb Cm Va Vb N1 N2 q C1 C2 D Eb Em Ea U mu2 : ℝ) (hCL : 0 < CL) (hCR : 0 < CR)
    (hCga : 0 < Cga) (hCgb : 0 < Cgb) (hCm : 0 < Cm) (hVa : 0 < Va) (hVb : 0 < Vb)
    (hN1 : 0 < N1) (hN2 : 0 < N2) (hq : 0 < q) (hne : D ≠ 0)
    (hne1 : (CL + Cga + Cm) * (CR + Cgb + Cm) - Cm ^ 2 ≠ 0) (eC1 : C1 = CL + Cga + Cm)
    (eC2 : C2 = CR + Cgb + Cm) (eD : D = C1 * C2 - Cm ^ 2) (eEb : Eb = q ^ 2 * C1 / D)
    (eEm : Em = q ^ 2 * Cm / D) (eEa : Ea = q ^ 2 * C2 / D)
    (eU : U = N1 ^ 2 * Ea / 2 + N2 ^ 2 * Eb / 2 + N1 * N2 * Em - N1 * (Ea * Cga * Va + Em * Cgb * Vb) / q - N2 * (Em * Cga * Va + Eb * Cgb * Vb) / q)
    (emu2 : mu2 = U - (N1 ^ 2 * (q ^ 2 * (CR + Cgb + Cm) / ((CL + Cga + Cm) * (CR + Cgb + Cm) - Cm ^ 2)) / 2 + (N2 - 1) ^ 2 * (q ^ 2 * (CL + Cga + Cm) / ((CL + Cga + Cm) * (CR + Cgb + Cm) - Cm ^ 2)) / 2 + N1 * (N2 - 1) * (q ^ 2 * Cm / ((CL + Cga + Cm) * (CR + Cgb + Cm) - Cm ^ 2)) - N1 * (q ^ 2 * (CR + Cgb + Cm) / ((CL + Cga + Cm) * (CR + Cgb + Cm) - Cm ^ 2) * Cga * Va + q ^ 2 * Cm / ((CL + Cga + Cm) * (CR + Cgb + Cm) - Cm ^ 2) * Cgb * Vb) / q - (N2 - 1) * (q ^ 2 * Cm / ((CL + Cga + Cm) * (CR + Cgb + Cm) - Cm ^ 2) * Cga * Va + q ^ 2 * (CL + Cga + Cm) / ((CL + Cga + Cm) * (CR + Cgb + Cm) - Cm ^ 2) * Cgb * Vb) / q)) :
    mu2 = (N2 - 1 / 2) * Eb + N1 * Em - (Em * Cga * Va + Eb * Cgb * Vb) / q := by
  subst emu2 eU eEa eEm eEb eD eC2 eC1
  ring

/-- For all real p and k, the expression p(p − 1) + k(k + 1) − 2pk, which appears multiplied by Em/2 in a lower bound on the excess energy at a triple point, factors as (p − k)(p − k − 1). -/
theorem triple_point_bound_expression_factors (p k : ℝ) :
    p * (p - 1) + k * (k + 1) - 2 * p * k = (p - k) * (p - k - 1) := by
  ring

end ElectrochemicalPotentialsOfADoubleQuantum
